import Mathlib

/-!
# Negative-bias illumination stress in an oxide thin-film transistor

The oxide semiconductor film of a thin-film transistor is held depleted by a negative gate bias and lit with a constant photon flux from time t = 0. Its oxygen vacancies are uniformly distributed, with total density Nt per volume, and all are neutral at the start. Light ionises each neutral vacancy at the constant rate g, and each ionised vacancy returns to the neutral state at the constant rate r. The density of ionised vacancies at time t is nion.

An ionised vacancy carries the charge +zq, with q the elementary charge. The threshold voltage is the gate voltage extrapolated to zero mobile electrons at a fixed potential of the insulator interface. Its shift saturates at −A · g/(g + r), where A = z · q · Nt · d/C is a positive voltage, d the film thickness and C the gate-insulator capacitance per area.
-/

open Real

namespace NegativeBiasIlluminationStressInAn

/-- The ionised-vacancy density g · Nt/(g + r) · (1 − exp(−(g + r)t)) has a time derivative equal to the ionisation rate of the neutral vacancies minus the recovery rate of the ionised ones, both per volume. -/
theorem ionised_density_satisfies_rate_equation (t g r Nt nion : ℝ) (ht : 0 < t) (hg : 0 < g) (hr : 0 < r) (hNt : 0 < Nt)
    (enion : nion = g * Nt / (g + r) * (1 - exp ((-(g + r)) * t))) :
    deriv (fun t ↦ g * Nt / (g + r) * (1 - exp ((-(g + r)) * t))) t = g * (Nt - nion) - r * nion := by
  subst enion
  have hder : HasDerivAt (fun t ↦ g * Nt / (g + r) * (1 - exp ((-(g + r)) * t))) _ t :=
    (((hasDerivAt_id' _).const_mul (-(g + r))).exp.const_sub 1).const_mul (g * Nt / (g + r))
  rw [hder.deriv]
  field_simp
  ring

/-- The same expression for the ionised-vacancy density is zero at t = 0. -/
theorem ionised_density_zero_at_start (g r Nt : ℝ) (hg : 0 < g) (hr : 0 < r) (hNt : 0 < Nt) :
    g * Nt / (g + r) * (1 - exp ((-(g + r)) * 0)) = 0 := by
  norm_num

/-- The reciprocal of the magnitude of the saturated threshold shift, A · g/(g + r), equals (1/A) · (1 + r/g). -/
theorem reciprocal_saturated_shift_eq (g r A : ℝ) (hg : 0 < g) (hr : 0 < r) (hA : 0 < A) :
    1 / (A * g / (g + r)) = 1 / A * (1 + r / g) := by
  field_simp

end NegativeBiasIlluminationStressInAn
